import Mathlib

/-!
# Two steps on poles and continua: the Källén–Lehmann fraction and plasmon screening

The first theorem concerns the Källén–Lehmann representation of a scalar propagator G (ħ = c = 1). At spacelike momentum p² = −Q², states of squared invariant mass s contribute to −Q²G their spectral weight times Q²/(Q² + s). Here Q2 is Q² and s is that squared mass.

The second concerns carriers in a model doped semiconductor of background permittivity ε. They are assumed to respond through one undamped plasmon branch, with ε(q,ω)/ε = 1 − ωₚ²/(ω² − u²q²). Here w is the angular frequency ω, w0 is the plasma frequency ωₚ, and uq is the product of the wavenumber q and the speed u = v_F/√3, where v_F is the Fermi velocity. The reciprocal ε/ε(q,ω) is the ratio of the screened Coulomb interaction to that in the background alone. All variables are positive reals.
-/

open Real

namespace TwoStepsOnPolesAndContinua

/-- For positive Q² and s, the derivative of the fraction Q²/(Q² + s) with respect to Q², at fixed squared mass s, is s/(Q² + s)². -/
theorem deriv_spacelike_spectral_fraction (Q2 s : ℝ) (hQ2 : 0 < Q2) (hs : 0 < s) :
    deriv (fun Q2 ↦ Q2 / (Q2 + s)) Q2 = s / (Q2 + s) ^ 2 := by
  have hder : HasDerivAt (fun Q2 ↦ Q2 / (Q2 + s)) _ Q2 :=
    (hasDerivAt_id' _).fun_div ((hasDerivAt_id' _).add_const s) (by positivity)
  rw [hder.deriv]
  ring

/-- Where the denominators are nonzero, the reciprocal of the model dielectric function 1 − ωₚ²/(ω² − u²q²) equals 1 + ωₚ²/(ω² − ωₚ² − u²q²). -/
theorem inverse_dielectric_function_plasmon_pole_form (w w0 uq : ℝ) (hw : 0 < w) (hw0 : 0 < w0) (huq : 0 < uq)
    (hne : 1 - w0 ^ 2 / (w ^ 2 - uq ^ 2) ≠ 0) (hne1 : w ^ 2 - uq ^ 2 ≠ 0)
    (hne2 : w ^ 2 - w0 ^ 2 - uq ^ 2 ≠ 0) :
    1 / (1 - w0 ^ 2 / (w ^ 2 - uq ^ 2)) = 1 + w0 ^ 2 / (w ^ 2 - w0 ^ 2 - uq ^ 2) := by
  grind

end TwoStepsOnPolesAndContinua
